import Mathlib

/-!
# Precursor mole fraction in a hot-wall LPCVD tube with distributed injection

A low-pressure chemical vapour deposition tube holds a uniform wafer load. The gas is in steady plug flow at uniform temperature and pressure, without axial diffusion. Position zs is measured from the inlet, where the total molar flow is fs. An injector adds gas with precursor mole fraction ys at total molar rate qs per unit length. The load consumes ss moles of precursor per unit length and time, each forming ns moles of gas. The precursor mole fraction in the tube is xs (its inlet value where fs also appears), and ks is the coefficient in the assumed rate law ss = ks·xs.

With F the local total molar flow, the precursor and total balances are

d(F·xs)/dzs = qs·ys − ss,
dF/dzs = qs + (ns − 1)·ss.

All parameters in the theorems are positive.
-/

open Real

namespace PrecursorMoleFractionInAHot

/-- The net precursor supply qs·ys − ss, minus xs times the total molar gain qs + (ns − 1)·ss, equals the injection term qs·(ys − xs) minus the reaction loss ss·(1 + (ns − 1)·xs). -/
theorem combined_balances_eq_enrichment_minus_loss (xs ys ss qs ns : ℝ) (hxs : 0 < xs) (hys : 0 < ys) (hss : 0 < ss) (hqs : 0 < qs)
    (hns : 0 < ns) :
    qs * ys - ss - xs * (qs + (ns - 1) * ss) = qs * (ys - xs) - ss * (1 + (ns - 1) * xs) := by
  ring

/-- For constant qs and ss and inlet fraction xs, the ratio of precursor flow fs·xs + (qs·ys − ss)·zs to total flow fs + (qs + (ns − 1)·ss)·zs has derivative [qs·(ys − xs) − ss·(1 + (ns − 1)·xs)]/fs with respect to zs at the inlet, zs = 0. -/
theorem inlet_slope_of_mole_fraction_at_constant_rates (xs ys ss qs ns fs : ℝ) (hxs : 0 < xs) (hys : 0 < ys) (hss : 0 < ss) (hqs : 0 < qs)
    (hns : 0 < ns) (hfs : 0 < fs) (hne : fs + (qs + (ns - 1) * ss) * 0 ≠ 0) :
    deriv (fun zs ↦ (fs * xs + (qs * ys - ss) * zs) / (fs + (qs + (ns - 1) * ss) * zs)) 0 = (qs * (ys - xs) - ss * (1 + (ns - 1) * xs)) / fs := by
  have hder : HasDerivAt (fun zs ↦ (fs * xs + (qs * ys - ss) * zs) / (fs + (qs + (ns - 1) * ss) * zs)) _ 0 :=
    (((hasDerivAt_id' _).const_mul (qs * ys - ss)).const_add (fs * xs)).fun_div (((hasDerivAt_id' _).const_mul (qs + (ns - 1) * ss)).const_add fs) (by positivity)
  rw [hder.deriv]
  grind

/-- The factor 1 + (ns − 1)·xs in the reaction loss equals the mole fraction 1 − xs of the other gases plus ns·xs. -/
theorem loss_factor_eq_nonprecursor_fraction_plus_yield_term (xs ns : ℝ) (hxs : 0 < xs) (hns : 0 < ns) :
    1 + (ns - 1) * xs = 1 - xs + ns * xs := by
  ring

/-- The expression (1 + ys)·g/√((1 + ys)·g² − ys) − 1, with g = 1 + ks·zs/fs, equals ys at zs = 0. This expression is the mole fraction profile for ns = 2, ss = ks·xs and qs = ks, with the same mixture fed to inlet and injector. -/
theorem depletion_profile_at_inlet_eq_injected_fraction (ys ks fs : ℝ) (hys : 0 < ys) (hks : 0 < ks) (hfs : 0 < fs)
    (hne : √((1 + ys) * (1 + ks * 0 / fs) ^ 2 - ys) ≠ 0) :
    (1 + ys) * (1 + ks * 0 / fs) / √((1 + ys) * (1 + ks * 0 / fs) ^ 2 - ys) - 1 = ys := by
  norm_num

end PrecursorMoleFractionInAHot
